import Mathlib

/-!
# The constant energy term of the Haldane–Shastry spin chain

The Haldane–Shastry ring has n spins 1/2 (n even, n ≥ 4, ħ = 1) and Hamiltonian H = J(π/n)² Σ_{a<b} S_a·S_b / sin²[π(a−b)/n], with J > 0. Define V_a = −i Σ_{b≠a} cot[π(a−b)/n] S_b and D_a = V_a + i S_a × V_a. The premise, not proved here, is the operator identity

(2/3) Σ_a D_a†·D_a = n(n−1)(n−2)/4 + 6(n/π)² H/J − (n+1)(S_tot² − 3n/4),

where S_tot is the total spin. Its constant terms are n(n−1)(n−2)/4 and 3n(n+1)/4. Solving for H gives a constant E₀ plus non-negative operators. These annihilate the Gutzwiller-projected half-filled Fermi sea, so E₀ is the ground-state energy. The theorems check only the algebra that gives E₀/J, treating the number of sites n as a positive real number.
-/

open Real

namespace TheConstantEnergyTermOfThe

/-- The two constant terms n(n−1)(n−2)/4 and 3n(n+1)/4 add up to n(n²+5)/4. -/
theorem sum_of_constant_terms (n : ℝ) (hn : 0 < n) :
    n * (n - 1) * (n - 2) / 4 + 3 * n * (n + 1) / 4 = n * (n ^ 2 + 5) / 4 := by
  ring

/-- The constant n(n²+5)/4, multiplied by −(π/n)²/6, equals −(π²/24)(n + 5/n), the expression for E₀ in units of J. -/
theorem energy_constant_closed_form (n : ℝ) (hn : 0 < n) :
    (-(π / n) ^ 2) * n * (n ^ 2 + 5) / 4 / 6 = (-π ^ 2) / 24 * (n + 5 / n) := by
  field_simp
  ring

end TheConstantEnergyTermOfThe
